import Mathlib

/-!
# Static density response of a one-dimensional electron gas near 2k_F

Non-interacting, spin-degenerate electrons in a one-dimensional parabolic band respond to a weak static potential of wavevector q. At zero temperature the density response, in units of the density of states per spin at the Fermi level, is F(s) = (1/s) ln|(1 + s)/(1 − s)|. Here s = q/(2k_F) is positive and different from 1.

Near q = 2k_F the band can be replaced by straight lines with an energy cutoff E_c. At a detuning p = q − 2k_F that is large compared with the thermal scale, the leading response is then ln(2E_c/(ħv_F|p|)), in the same units. The cutoff is taken as E_c = 4E_F, with E_F = ħ²k_F²/(2m) and v_F = ħk_F/m. The Fermi wavevector k_F is kf, the electron's effective mass m is ms, and the reduced Planck constant ħ is hb; all three are positive.
-/

open Real

namespace StaticDensityResponseOfAOne

/-- The zero-temperature response function satisfies F(1/s) = s² F(s) for positive s different from 1. -/
theorem response_at_inverse_wavevector_ratio (s : ℝ) (hs : 0 < s) (hne : 1 / s - 1 ≠ 0) (hne1 : 1 - s ≠ 0) :
    s * log (|(1 / s + 1) / (1 / s - 1)|) = s ^ 2 * (log (|(1 + s) / (1 - s)|) / s) := by
  field_simp

/-- For the cutoff E_c = 4E_F, the wavevector 2E_c/(ħv_F) equals 4k_F. -/
theorem two_cutoff_div_hbar_fermi_velocity_eq_four_kf (kf ms hb : ℝ) (hkf : 0 < kf) (hms : 0 < ms) (hhb : 0 < hb) :
    2 * 4 * (hb ^ 2 * kf ^ 2 / (2 * ms)) / (hb * hb * kf / ms) = 4 * kf := by
  field_simp

end StaticDensityResponseOfAOne
